import Mathlib

/-!
# Variance ceilings for growing mounds without slope selection

A growing surface of height h, measured in a frame rising with the mean growth rate, obeys ∂h/∂t = −ν∇·[∇h/(1 + |∇h|²/ms²)] − K∇⁴h. Here ν, K and the characteristic slope ms are positive constants. The surface is smooth, noise is absent, and the cell is a periodic rectangle with longer side L.

With s = |∇h|² the squared local slope, the uphill current feeds the height variance W² at the rate 2ν times the cell average of s/(1 + s/ms²), while the curvature term removes variance. Together they give dW²/dt + gs·W² ≤ bs, where bs = 2ν·ms² and gs = 2K(2π/L)⁴. The symbol t is time, Wi is the initial root-mean-square roughness W(0), and Y is the resulting fixed-cell ceiling on W² at time t. The theorems verify two algebra and calculus steps behind this ceiling.
-/

open Real

namespace VarianceCeilingsForGrowingMoundsWithout

/-- For positive squared slope s and positive characteristic slope ms, the local feeding term s/(1 + s/ms²) equals ms² minus ms²/(1 + s/ms²). -/
theorem feeding_term_eq_characteristic_slope_sq_sub_remainder (s ms : ℝ) (hs : 0 < s) (hms : 0 < ms) :
    s / (1 + s / ms ^ 2) = ms ^ 2 - ms ^ 2 / (1 + s / ms ^ 2) := by
  field_simp
  ring

/-- For positive t, gs, bs and Wi, the fixed-cell variance ceiling Y = Wi²·exp(−gs·t) + (bs/gs)·(1 − exp(−gs·t)) satisfies dY/dt + gs·Y = bs. -/
theorem fixed_cell_ceiling_satisfies_rate_equation (t gs bs Wi Y : ℝ) (ht : 0 < t) (hgs : 0 < gs) (hbs : 0 < bs) (hWi : 0 < Wi)
    (eY : Y = Wi ^ 2 * exp ((-gs) * t) + bs / gs * (1 - exp ((-gs) * t))) :
    deriv (fun t ↦ Wi ^ 2 * exp ((-gs) * t) + bs / gs * (1 - exp ((-gs) * t))) t + gs * Y = bs := by
  subst eY
  have hder : HasDerivAt (fun t ↦ Wi ^ 2 * exp ((-gs) * t) + bs / gs * (1 - exp ((-gs) * t))) _ t :=
    (((hasDerivAt_id' _).const_mul (-gs)).exp.const_mul (Wi ^ 2)).fun_add ((((hasDerivAt_id' _).const_mul (-gs)).exp.const_sub 1).const_mul (bs / gs))
  rw [hder.deriv]
  field_simp
  ring

end VarianceCeilingsForGrowingMoundsWithout
